import Mathlib

/-!
# Vapour–air embryo in a cavity: grand potential, barrier and saturation curve

A wall cavity with circular mouth of radius a holds a vapour–air embryo in an air-saturated coolant at liquid pressure p0. The meniscus is a spherical cap pinned at the rim, with constant surface tension sg and height z = a·q; gravity is neglected. At fixed temperature and chemical potentials, the grand potential is Ω = sg·A − Δp·V plus a constant, with area A = π(a² + z²), volume V = πz(3a² + z²)/6 and size-independent excess pressure Δp = 2·sg·s/a, which defines s. The reduced potential om is (Ω(z) − Ω(0))/(π·sg·a²); for 0 < s < 1, its minimum lies at q = qm and its maximum at q = qp.

The vapour is ideal (specific gas constant R_v), the latent heat per mass h_fg constant, and the liquid's volume negligible. ps is the saturation pressure at temperature t, ts the saturation temperature at p0, and b = h_fg/(R_v·ts).
-/

open Real

namespace VapourAirEmbryoInACavity

/-- The grand potential of a cap of height a·q, measured from the flat meniscus and divided by π·sg·a², equals om = q² − s(q + q³/3). -/
theorem reduced_grand_potential_of_pinned_cap (a sg q s om : ℝ) (ha : 0 < a) (hsg : 0 < sg) (hq : 0 < q) (hs : 0 < s)
    (eom : om = q ^ 2 - s * (q + q ^ 3 / 3)) :
    (sg * (π * (a ^ 2 + (a * q) ^ 2)) - 2 * sg * s / a * (π * (a * q) * (3 * a ^ 2 + (a * q) ^ 2) / 6) - (sg * (π * (a ^ 2 + 0 ^ 2)) - 2 * sg * s / a * (π * 0 * (3 * a ^ 2 + 0 ^ 2) / 6))) / (π * sg * a ^ 2) = om := by
  subst eom
  field_simp
  ring

/-- The reduced potential q² − s(q + q³/3) at qp = (1 + √(1 − s²))/s minus its value at qm = (1 − √(1 − s²))/s equals 4(√(1 − s²))³/(3s²). For 0 < s < 1 this difference is the barrier to growth of the embryo. -/
theorem barrier_height_of_reduced_potential (s qm qp : ℝ) (hs : 0 < s) (eqm : qm = (1 - √(1 - s ^ 2)) / s)
    (eqp : qp = (1 + √(1 - s ^ 2)) / s) :
    qp ^ 2 - s * (qp + qp ^ 3 / 3) - (qm ^ 2 - s * (qm + qm ^ 3 / 3)) = 4 * (√(1 - s ^ 2)) ^ 3 / (3 * s ^ 2) := by
  subst eqp eqm
  grind

/-- The saturation pressure ps = p0·exp(b(1 − ts/t)) satisfies the Clausius–Clapeyron equation in the form (dps/dt)/ps = b·ts/t², where t is the temperature. -/
theorem saturation_curve_satisfies_clausius_clapeyron (b t ts p0 ps : ℝ) (hb : 0 < b) (ht : 0 < t) (hts : 0 < ts) (hp0 : 0 < p0)
    (eps : ps = p0 * exp (b * (1 - ts / t))) :
    deriv (fun t ↦ p0 * exp (b * (1 - ts / t))) t / ps = b * ts / t ^ 2 := by
  subst eps
  have hder : HasDerivAt (fun t ↦ p0 * exp (b * (1 - ts / t))) _ t :=
    ((((hasDerivAt_const _ ts).fun_div (hasDerivAt_id' _) (by positivity)).const_sub 1).const_mul b).exp.const_mul p0
  rw [hder.deriv]
  field_simp
  ring

end VapourAirEmbryoInACavity
